import Mathlib

/-!
# Lattice gas of adsorbed atoms with neighbour repulsion

Atoms adsorb on equivalent lattice sites, at most one per site, in equilibrium at chemical potential μ per atom. An adsorbed atom has energy ee, and each pair of occupied neighbouring sites adds ww. Each site has zz nearest neighbours; the square lattice has four. Ω is the energy of a configuration minus μ times its number of atoms. With spins s = +1 for an occupied and s = −1 for an empty site, the Ising field h is the coefficient in the term −h ∑ s of Ω. The field vanishes at μ₀ = ee + zz·ww/2, and dd = μ − μ₀.

For an infinite row of sites (two neighbours each), uu = β(μ − μ₀)/2 and g = βw, where β = 1/(k_B T) and w > 0 is the neighbour repulsion. The coverage of the row, the occupied fraction of its sites, is throw.
-/

open Real

namespace LatticeGasOfAdsorbedAtomsWith

/-- On the square lattice, the Ising field at chemical potential μ₀ + dd is dd/2. -/
theorem ising_field_eq_half_chemical_potential_offset (ee ww dd : ℝ) :
    (ee + 4 * ww / 2 + dd - ee) / 2 - 4 * ww / 4 = dd / 2 := by
  ring

/-- For the infinite row, half the derivative with respect to uu of the logarithm of the larger transfer-matrix eigenvalue equals the closed form of the coverage, (1 + sinh uu / √(sinh² uu + exp g))/2. -/
theorem row_coverage_from_log_eigenvalue_derivative (uu g throw : ℝ) (hg : 0 < g) (hne : √((sinh uu) ^ 2 + exp g) ≠ 0)
    (ethrow : throw = (1 + sinh uu / √((sinh uu) ^ 2 + exp g)) / 2) :
    deriv (fun uu ↦ log (exp uu * (cosh uu + √((sinh uu) ^ 2 + exp g)))) uu / 2 = throw := by
  subst ethrow
  have hder : HasDerivAt (fun uu ↦ log (exp uu * (cosh uu + √((sinh uu) ^ 2 + exp g)))) _ uu :=
    ((hasDerivAt_id' _).exp.fun_mul ((hasDerivAt_id' _).cosh.fun_add ((((hasDerivAt_id' _).sinh.fun_pow 2).add_const (exp g)).sqrt (by positivity)))).log (by positivity)
  rw [hder.deriv]
  field_simp
  ring

/-- At the chemical potential ee + zz·ww, the full layer and the checkerboard of atoms and vacancies have the same Ω per site. -/
theorem full_layer_and_checkerboard_equal_at_upper_edge (ee ww zz : ℝ) (hzz : 0 < zz) :
    ee - (ee + zz * ww) + zz * ww / 2 - (ee - (ee + zz * ww)) / 2 = 0 := by
  ring

end LatticeGasOfAdsorbedAtomsWith
